import Mathlib

/-!
# Binding correction to the X-ray scattering factor away from resonance

X-rays of angular frequency w scatter from bound, non-relativistic electrons in a crystal with fixed nuclei. Binding adds a correction Δf to an atom's scattering factor. In the quantum description (dipole approximation, second order in the A·p coupling), ws is the angular frequency of a transition with excitation energy ħ·ws. Absorbing the incident photon first gives the term 1/(w − ws), and emitting the final photon first gives −1/(w + ws). Their sum times ws/2 is the transition's contribution to Δf per unit oscillator strength. In the classical description, ws is the resonance angular frequency of a driven electron. Without damping, its response relative to a free electron is D = w²/(w² − ws²), and D − 1 is the binding correction per electron in the point-like approximation. Both theorems are algebraic identities for positive w and ws with w ≠ ws.
-/

open Real

namespace BindingCorrectionToTheXRay

/-- Off resonance, the terms 1/(w − ws) and −1/(w + ws) of the two photon orderings, added and multiplied by ws/2, equal ws²/(w² − ws²). -/
theorem photon_orderings_combine_to_resonance_term (w ws : ℝ) (hw : 0 < w) (hws : 0 < ws) (hne : w - ws ≠ 0) (hne1 : w ^ 2 - ws ^ 2 ≠ 0) :
    ws / 2 * (1 / (w - ws) - 1 / (w + ws)) = ws ^ 2 / (w ^ 2 - ws ^ 2) := by
  field_simp
  ring

/-- Off resonance, the response factor w²/(w² − ws²) of an undamped oscillator, minus the free-electron value 1, equals ws²/(w² − ws²). -/
theorem undamped_response_minus_one_eq_resonance_term (w ws : ℝ) (hw : 0 < w) (hws : 0 < ws) (hne : w ^ 2 - ws ^ 2 ≠ 0) :
    w ^ 2 / (w ^ 2 - ws ^ 2) - 1 = ws ^ 2 / (w ^ 2 - ws ^ 2) := by
  field_simp
  ring

end BindingCorrectionToTheXRay
